import Mathlib

/-!
# Trial warpings in the torsion of a hexagonal nanowire

A prismatic elastic wire of a hexagonal crystal, with its c axis along the wire axis z, is twisted by ϑ per length, its ends free to warp. A trial warping w(x, y) gives the axial displacement ϑw and the functional F = ∫|∇w + (−y, x)|² dA over the cross-section.

In the first theorem w = kxy, with p = ∫y² dA and b = ∫x² dA; the premise is F = (k − 1)²p + (k + 1)²b.

In the second theorem the section is a regular hexagon and w = kρ⁶ sin 6φ in polar coordinates ρ, φ about its centre, with amplitude k. Here p = ∫ρ² dA, r = ∫ρ⁶ cos 6φ dA and g = ∫ρ¹⁰ dA; r is positive when the x axis passes through a corner. The premise is F = p + 12kr + 36k²g.
-/

open Real

namespace TrialWarpingsInTheTorsionOf

/-- For the warping w = kxy with k = (p − b)/(p + b), the functional F equals 4pb/(p + b). -/
theorem warping_functional_xy_at_moment_ratio (b p : ℝ) (hb : 0 < b) (hp : 0 < p) :
    ((p - b) / (p + b) - 1) ^ 2 * p + ((p - b) / (p + b) + 1) ^ 2 * b = 4 * p * b / (p + b) := by
  field_simp
  ring

/-- For the sixfold warping of amplitude k, the functional F equals p − r²/g plus the square term 36g(k + r/(6g))². -/
theorem sixfold_warping_functional_complete_square (r g p k : ℝ) (hr : 0 < r) (hg : 0 < g) (hp : 0 < p) :
    p + 12 * k * r + 36 * k ^ 2 * g = p - r ^ 2 / g + 36 * g * (k + r / (6 * g)) ^ 2 := by
  field_simp
  ring

end TrialWarpingsInTheTorsionOf
